import Mathlib

/-!
# Diagonal transfer of an electron between two d orbitals in a DFT+U model

In a DFT+U model of a cation site, one minority-spin electron is shared between two t₂g orbitals, with the other orbitals of this spin held empty. The lower orbital has level 0 and the upper one has level d > 0. The occupation matrix n is diagonal, with occupation 1 − x in the lower orbital and x in the upper one. The energy of this spin channel is d·x + u·x·(1 − x). Its first term is the level energy, and its second is the Hubbard correction (u/2)·Tr[n(1 − n)], where u > 0 is the Hubbard parameter U.
-/

open Real

namespace DiagonalTransferOfAnElectronBetween

/-- When the electron is entirely in the upper orbital (x = 1), the derivative of the energy with respect to x is d − u. -/
theorem energy_slope_at_full_upper_orbital (u d : ℝ) (hu : 0 < u) (hd : 0 < d) :
    deriv (fun x ↦ d * x + u * x * (1 - x)) 1 = d - u := by
  have hder : HasDerivAt (fun x ↦ d * x + u * x * (1 - x)) _ 1 :=
    ((hasDerivAt_id' _).const_mul d).fun_add (((hasDerivAt_id' _).const_mul u).fun_mul ((hasDerivAt_id' _).const_sub 1))
  rw [hder.deriv]
  ring

/-- The energy equals the upper level d, minus (d − u) times the occupation 1 − x of the lower orbital, minus u times the square of that occupation. -/
theorem energy_expanded_about_full_upper_orbital (u d x : ℝ) (hu : 0 < u) (hd : 0 < d) (hx : 0 < x) :
    d * x + u * x * (1 - x) = d - (d - u) * (1 - x) - u * (1 - x) ^ 2 := by
  ring

/-- As a function of the upper orbital's occupation x, the energy is a downward parabola with its vertex at x = (u + d)/(2u). It equals u·((u + d)/(2u))² minus u times the squared distance of x from the vertex position. -/
theorem energy_in_vertex_form (u d x : ℝ) (hu : 0 < u) (hd : 0 < d) (hx : 0 < x) :
    d * x + u * x * (1 - x) = u * ((u + d) / (2 * u)) ^ 2 - u * (x - (u + d) / (2 * u)) ^ 2 := by
  field_simp
  ring

end DiagonalTransferOfAnElectronBetween
